import Mathlib

/-!
# Impact-ionisation threshold in a frozen-out p-type semiconductor

A uniform, neutral p-type semiconductor in a fixed electric field has acceptor density Na, ionised donor density Nd and free-hole density p. Neutral acceptors have density Na−Nd−p, negative ones Nd+p. Per unit volume and time, thermal emission frees gg·(Na−Nd−p) holes, impact ionisation frees aa·p·(Na−Nd−p), and capture removes bb·p·(Nd+p). The net rate is dp/dt, where t is time.

In freeze-out (gg = 0), dp/dt = p·(lam−ss·p), with lam = aa·(Na−Nd)−bb·Nd and ss = aa+bb. The breakdown threshold is lam = 0. The initial hole density is pin, and rr = aa/bb is the ratio of the ionisation and capture coefficients.

The holes are modelled as Maxwellian, th being Boltzmann's constant times their temperature. With an ionisation cross-section that is zero below the acceptor binding energy Ea and constant above it, aa is proportional to √th·(1+Ea/th)·exp(−Ea/th).
-/

open Real

namespace ImpactIonisationThresholdInAFrozen

/-- When all acceptors are ionised, p = Na − Nd, the net rate of change of the hole density equals −bb·(Na − Nd)·Na. -/
theorem net_rate_at_full_ionisation (aa bb gg Na Nd : ℝ) (haa : 0 < aa) (hbb : 0 < bb) (hgg : 0 < gg) (hNa : 0 < Na)
    (hNd : 0 < Nd) :
    gg * (Na - Nd - (Na - Nd)) + aa * (Na - Nd) * (Na - Nd - (Na - Nd)) - bb * (Na - Nd) * (Nd + (Na - Nd)) = (-bb) * (Na - Nd) * Na := by
  ring

/-- Thermal emission plus impact ionisation minus capture is a quadratic in p, with constant term gg·(Na − Nd), linear coefficient aa·(Na − Nd) − bb·Nd − gg and quadratic coefficient −(aa + bb). -/
theorem net_rate_as_quadratic_in_hole_density (aa bb gg Na Nd p : ℝ) (haa : 0 < aa) (hbb : 0 < bb) (hgg : 0 < gg) (hNa : 0 < Na)
    (hNd : 0 < Nd) (hp : 0 < p) :
    gg * (Na - Nd - p) + aa * p * (Na - Nd - p) - bb * p * (Nd + p) = gg * (Na - Nd) + (aa * (Na - Nd) - bb * Nd - gg) * p - (aa + bb) * p ^ 2 := by
  ring

/-- At p = (aa·(Na − Nd) − bb·Nd)/(aa + bb), the rates of impact ionisation and capture cancel. -/
theorem ionisation_balances_capture_at_steady_density (aa bb Na Nd : ℝ) (haa : 0 < aa) (hbb : 0 < bb) (hNa : 0 < Na) (hNd : 0 < Nd) :
    aa * ((aa * (Na - Nd) - bb * Nd) / (aa + bb)) * (Na - Nd - (aa * (Na - Nd) - bb * Nd) / (aa + bb)) - bb * ((aa * (Na - Nd) - bb * Nd) / (aa + bb)) * (Nd + (aa * (Na - Nd) - bb * Nd) / (aa + bb)) + 1 = 1 := by
  field_simp
  ring

/-- Above threshold (lam > 0), the derivative of the freeze-out rate p·(lam − ss·p) with respect to p equals −lam at the steady density p = lam/ss. -/
theorem rate_slope_at_steady_density_eq_neg_lam (lam ss : ℝ) (hlam : 0 < lam) (hss : 0 < ss) :
    deriv (fun p ↦ p * (lam - ss * p)) (lam / ss) = -lam := by
  have hder : HasDerivAt (fun p ↦ p * (lam - ss * p)) _ (lam / ss) :=
    (hasDerivAt_id' _).fun_mul (((hasDerivAt_id' _).const_mul ss).const_sub lam)
  rw [hder.deriv]
  field_simp
  ring

/-- For lam > 0, the density p(t) = 1/[exp(−lam·t)/pin + (ss/lam)·(1 − exp(−lam·t))] satisfies dp/dt = lam·p − ss·p² at any time t > 0 at which the bracket is nonzero. -/
theorem transient_solves_rate_equation_above_threshold (t lam ss pin : ℝ) (ht : 0 < t) (hlam : 0 < lam) (hss : 0 < ss) (hpin : 0 < pin)
    (hne : exp ((-lam) * t) / pin + ss / lam * (1 - exp ((-lam) * t)) ≠ 0)
    (hne1 : (exp ((-lam) * t) / pin + ss / lam * (1 - exp ((-lam) * t))) ^ 2 ≠ 0) :
    deriv (fun t ↦ 1 / (exp ((-lam) * t) / pin + ss / lam * (1 - exp ((-lam) * t)))) t = lam / (exp ((-lam) * t) / pin + ss / lam * (1 - exp ((-lam) * t))) - ss / (exp ((-lam) * t) / pin + ss / lam * (1 - exp ((-lam) * t))) ^ 2 := by
  have hder : HasDerivAt (fun t ↦ 1 / (exp ((-lam) * t) / pin + ss / lam * (1 - exp ((-lam) * t)))) _ t :=
    (hasDerivAt_const _ 1).fun_div ((((hasDerivAt_id' _).const_mul (-lam)).exp.div_const pin).fun_add ((((hasDerivAt_id' _).const_mul (-lam)).exp.const_sub 1).const_mul (ss / lam))) hne
  rw [hder.deriv]
  field_simp
  ring

/-- For t > 0, the density p(t) = pin/(1 + ss·pin·t) satisfies dp/dt = −ss·p², the freeze-out rate equation at threshold. -/
theorem algebraic_decay_solves_rate_equation_at_threshold (t ss pin : ℝ) (ht : 0 < t) (hss : 0 < ss) (hpin : 0 < pin) :
    deriv (fun t ↦ pin / (1 + ss * pin * t)) t = (-ss) * (pin / (1 + ss * pin * t)) ^ 2 := by
  have hder : HasDerivAt (fun t ↦ pin / (1 + ss * pin * t)) _ t :=
    (hasDerivAt_const _ pin).fun_div (((hasDerivAt_id' _).const_mul (ss * pin)).const_add 1) (by positivity)
  rw [hder.deriv]
  field_simp
  ring

/-- The expression (aa·(Na − Nd) − bb·Nd)/(aa + bb) for the steady hole density above threshold equals Na·(rr/(1 + rr) − Nd/Na), where rr = aa/bb and Nd/Na is the compensation ratio. -/
theorem steady_density_in_terms_of_compensation_ratio (aa bb Na Nd : ℝ) (haa : 0 < aa) (hbb : 0 < bb) (hNa : 0 < Na) (hNd : 0 < Nd) :
    (aa * (Na - Nd) - bb * Nd) / (aa + bb) = Na * (aa / bb / (1 + aa / bb) - Nd / Na) := by
  field_simp
  ring

/-- For rr/(1 + rr), the steady ionised fraction of acceptors above threshold, rr times the derivative with respect to rr equals rr/(1 + rr)². -/
theorem ionised_fraction_derivative_wrt_log_ratio (rr : ℝ) (hrr : 0 < rr) :
    rr * deriv (fun rr ↦ rr / (1 + rr)) rr = rr / (1 + rr) ^ 2 := by
  have hder : HasDerivAt (fun rr ↦ rr / (1 + rr)) _ rr :=
    (hasDerivAt_id' _).fun_div ((hasDerivAt_id' _).const_add 1) (by positivity)
  rw [hder.deriv]
  ring

/-- The logarithmic derivative of √th·(1 + Ea/th)·exp(−Ea/th), the temperature dependence of the impact-ionisation coefficient, with respect to ln th equals 1/2 + x²/(1 + x), where x = Ea/th. -/
theorem log_slope_of_ionisation_coefficient_in_hole_temperature (th Ea : ℝ) (hth : 0 < th) (hEa : 0 < Ea) :
    th * deriv (fun th ↦ log (√th * (1 + Ea / th) * exp ((-Ea) / th))) th = 1 / 2 + (Ea / th) ^ 2 / (1 + Ea / th) := by
  have hder : HasDerivAt (fun th ↦ log (√th * (1 + Ea / th) * exp ((-Ea) / th))) _ th :=
    ((((hasDerivAt_id' _).sqrt (by positivity)).fun_mul (((hasDerivAt_const _ Ea).fun_div (hasDerivAt_id' _) (by positivity)).const_add 1)).fun_mul ((hasDerivAt_const _ (-Ea)).fun_div (hasDerivAt_id' _) (by positivity)).exp).log (by positivity)
  rw [hder.deriv]
  field_simp
  rw [Real.sq_sqrt (by positivity)]
  ring

end ImpactIonisationThresholdInAFrozen
